import Mathlib

/-!
# Effective dopant diffusivity from dopant–defect pairs

A dilute dopant in an intrinsic crystal at uniform temperature is immobile when substitutional and moves only when paired with a vacancy or a self-interstitial. Pairing is in local equilibrium, and defect concentrations are uniform.

ra and rb are the numbers of vacancy pairs and interstitial pairs per substitutional atom; da and db are the respective pair diffusivities. The effective dopant diffusivity is D_eff = (da·ra + db·rb)/(1 + ra + rb). For dilute pairs it is approximated by D_A = da·ra + db·rb.

An asterisk marks thermal equilibrium of the defects. SS is the ratio C_I/C_I* of the interstitial concentration to its equilibrium value; the corresponding vacancy ratio is assumed to be 1/SS. ff is the fraction of D_A* carried by interstitial pairs. Each term of D_A scales with its defect concentration, so D_A/D_A* = ff·SS + (1 − ff)/SS.
-/

open Real

namespace EffectiveDopantDiffusivityFromDopantDefect

/-- For positive pair ratios and pair diffusivities, the relative error D_A/D_eff − 1 of the dilute-pair approximation equals ra + rb, the total number of pairs per substitutional atom. -/
theorem dilute_pair_relative_error_eq_pairs_per_substitutional_atom (ra rb da db : ℝ) (hra : 0 < ra) (hrb : 0 < rb) (hda : 0 < da) (hdb : 0 < db) :
    (da * ra + db * rb) / ((da * ra + db * rb) / (1 + ra + rb)) - 1 = ra + rb := by
  field_simp
  ring

/-- For positive SS and ff, the relative change of the dopant diffusivity from its value with equilibrium defects, ff·SS + (1 − ff)/SS − 1, factorizes as (SS − 1)(ff·(SS + 1) − 1)/SS. -/
theorem relative_diffusivity_change_factorization (SS ff : ℝ) (hSS : 0 < SS) (hff : 0 < ff) :
    ff * SS + (1 - ff) / SS - 1 = (SS - 1) * (ff * (SS + 1) - 1) / SS := by
  field_simp
  ring

end EffectiveDopantDiffusivityFromDopantDefect
